import Mathlib

/-!
# Permeability of a stuffed grain boundary: duality and temperature dependence in a square jump network

Cu atoms cross an oxygen-stuffed Ta grain boundary, modelled as a square network of jump links, each independently plugged with probability q. A plug raises the jump barrier by Δ, and u = Δ/(2k_BT). The effective-medium permeability f, relative to the unplugged boundary, is taken as ln f = −u + arsinh((1−2q) sinh u). The added activation energy E_f satisfies E_f/Δ = −½ ∂(ln f)/∂u.

A five-link patch has strengths (relative jump rates) g1, g2 in series in the upper row, g3, g4 in the lower, and g5 between the midpoints. G is its overall strength, Gd that of its dual (strengths inverted, links 2 and 3 exchanged). C2 is the probability that an open path crosses this patch with perfect plugs. The formulas for G, Gd and C2 are premises.
-/

open Real

namespace PermeabilityOfAStuffedGrainBoundary

/-- For positive link strengths, the strength G of the five-link patch and the strength Gd of its dual are reciprocal: G·Gd = 1. -/
theorem five_link_strength_mul_dual_strength_eq_one (g1 g2 g3 g4 g5 G Gd : ℝ) (hg1 : 0 < g1) (hg2 : 0 < g2) (hg3 : 0 < g3) (hg4 : 0 < g4)
    (hg5 : 0 < g5)
    (eG : G = (g1 * g2 * g3 + g1 * g2 * g4 + g1 * g3 * g4 + g2 * g3 * g4 + g5 * (g1 + g3) * (g2 + g4)) / ((g1 + g2) * (g3 + g4) + g5 * (g1 + g2 + g3 + g4)))
    (eGd : Gd = (1 / (g1 * g3 * g2) + 1 / (g1 * g3 * g4) + 1 / (g1 * g2 * g4) + 1 / (g3 * g2 * g4) + (1 / g1 + 1 / g2) * (1 / g3 + 1 / g4) / g5) / ((1 / g1 + 1 / g3) * (1 / g2 + 1 / g4) + (1 / g1 + 1 / g2 + 1 / g3 + 1 / g4) / g5)) :
    G * Gd = 1 := by
  subst eGd eG
  field_simp
  ring

/-- For q > 0, the derivative of the effective-medium ln f with respect to u equals −2q at u = 0, the high-temperature limit. -/
theorem log_permeability_slope_at_high_temperature (q : ℝ) (hq : 0 < q) :
    deriv (fun u ↦ (-u) + arsinh ((1 - 2 * q) * sinh u)) 0 = (-2) * q := by
  have hder : HasDerivAt (fun u ↦ (-u) + arsinh ((1 - 2 * q) * sinh u)) _ 0 :=
    (hasDerivAt_id' _).fun_neg.fun_add ((hasDerivAt_id' _).sinh.const_mul (1 - 2 * q)).arsinh
  rw [hder.deriv]
  simp
  ring

/-- For q > 0 and u > 0, the added activation energy of the effective medium in units of Δ, −½ ∂(ln f)/∂u, equals ½[1 − (1−2q) cosh u / √(1 + (1−2q)² sinh² u)]. -/
theorem added_activation_energy_closed_form (q u : ℝ) (hq : 0 < q) (hu : 0 < u) (hne : √(1 + (1 - 2 * q) ^ 2 * (sinh u) ^ 2) ≠ 0) :
    (-deriv (fun u ↦ (-u) + arsinh ((1 - 2 * q) * sinh u)) u) / 2 = (1 - (1 - 2 * q) * cosh u / √(1 + (1 - 2 * q) ^ 2 * (sinh u) ^ 2)) / 2 := by
  have hder : HasDerivAt (fun u ↦ (-u) + arsinh ((1 - 2 * q) * sinh u)) _ u :=
    (hasDerivAt_id' _).fun_neg.fun_add ((hasDerivAt_id' _).sinh.const_mul (1 - 2 * q)).arsinh
  rw [hder.deriv]
  ring

/-- The crossing probability of the five-link patch, C2 = (1−q)(1−q²)² + q[1 − (1 − (1−q)²)²], and the same expression at plugged fraction 1−q add up to 1. -/
theorem five_link_crossing_probabilities_sum_to_one (q C2 : ℝ) (hq : 0 < q)
    (eC2 : C2 = (1 - q) * (1 - q ^ 2) ^ 2 + q * (1 - (1 - (1 - q) ^ 2) ^ 2)) :
    C2 + ((1 - (1 - q)) * (1 - (1 - q) ^ 2) ^ 2 + (1 - q) * (1 - (1 - (1 - (1 - q)) ^ 2) ^ 2)) = 1 := by
  subst eC2
  ring

end PermeabilityOfAStuffedGrainBoundary
